import Mathlib

/-!
# Ground-state energy and phonon number of a two-mode polaron

An electron on a chain of spacing a has the band energy −t cos(ka) and couples to two phonon modes, with wave numbers 0 (the uniform mode) and π/a. Both modes have phonon energy 2W and coupling energy g, and s = g². The π/a mode holds at most one phonon by definition of the model.

At total wave number zero the ground-state energy is W − √((t + W)² + g²) − g²/(2W), where the last term is the shift from the uniform mode. Its derivative with respect to the phonon energy 2W, at fixed t and g, is the mean phonon number.

If the state is forced to be a product of an electron state and a phonon state, the lowest energy without the uniform-mode shift is W − √((W² + s)(t² + s)/s) for s > tW.
-/

open Real

namespace GroundStateEnergyAndPhononNumber

/-- The derivative of the ground-state energy at total wave number zero with respect to the phonon energy 2W equals g²/(4W²) + (1 − (t + W)/√((t + W)² + g²))/2. This is the mean phonon number of both modes together. -/
theorem phonon_number_from_ground_energy_derivative (t W g : ℝ) (ht : 0 < t) (hW : 0 < W) (hg : 0 < g) :
    deriv (fun W ↦ W - √((t + W) ^ 2 + g ^ 2) - g ^ 2 / (2 * W)) W / 2 = g ^ 2 / (4 * W ^ 2) + (1 - (t + W) / √((t + W) ^ 2 + g ^ 2)) / 2 := by
  have hder : HasDerivAt (fun W ↦ W - √((t + W) ^ 2 + g ^ 2) - g ^ 2 / (2 * W)) _ W :=
    ((hasDerivAt_id' _).fun_sub (((((hasDerivAt_id' _).const_add t).fun_pow 2).add_const (g ^ 2)).sqrt (by positivity))).fun_sub ((hasDerivAt_const _ (g ^ 2)).fun_div ((hasDerivAt_id' _).const_mul 2) (by positivity))
  rw [hder.deriv]
  ring

/-- For s > tW, take how far the exact and the product-state ground energies lie below W, both without the uniform-mode shift. The square of the exact depth minus the square of the product-state depth is 2tW − t²W²/s. -/
theorem exact_vs_product_squared_depth_difference (t W s : ℝ) (ht : 0 < t) (hW : 0 < W) (hs : 0 < s) :
    (t + W) ^ 2 + s - (W ^ 2 + s) * (t ^ 2 + s) / s = 2 * t * W - t ^ 2 * W ^ 2 / s := by
  field_simp
  ring

end GroundStateEnergyAndPhononNumber
